import Mathlib

/-!
# Threshold and steady-state photon number of the Dicke model with cavity loss

Atoms couple to a lossy cavity mode. For infinitely many atoms, the normal phase has H = ωa†a + ω₀b†b + λ(a+a†)(b+b†), with b the collective atomic excitation, field amplitude decay rate κ, vacuum input and no atomic dissipation. The positive parameters w, w0, lam, k are ω, ω₀, λ, κ. Ks is ω²+κ², lc2 is the squared threshold coupling λc² = ω₀(ω²+κ²)/(4ω), and eps is ε = 1−λ²/λc².

Pz is the characteristic polynomial P of the mean quadratures' equations of motion, evaluated at z; c1, c2, c3, c4 are its coefficients of z³, z², z, 1. With x = (a+a†)/√2, p = (a−a†)/(i√2) and q = (b+b†)/√2, Vxx, Vpp, Vxq are symmetrised covariances of the steady state (which requires ε > 0), and uu is u = Vxx−1/2. The form of P and the expressions for the covariances are premises.
-/

open Real

namespace ThresholdAndSteadyStatePhotonNumber

/-- For z > 0, P(z) = [(z+κ)²+ω²](z²+ω₀²) − 4λ²ωω₀ equals z⁴ + c1·z³ + c2·z² + c3·z + c4, with c1 = 2κ, c2 = ω²+κ²+ω₀², c3 = 2κω₀² and c4 = ω₀²(ω²+κ²)ε. -/
theorem characteristic_polynomial_expansion (w w0 k lam z Pz c1 Ks c2 c3 lc2 eps c4 : ℝ) (hw : 0 < w) (hw0 : 0 < w0) (hk : 0 < k)
    (hlam : 0 < lam) (hz : 0 < z)
    (ePz : Pz = ((z + k) ^ 2 + w ^ 2) * (z ^ 2 + w0 ^ 2) - 4 * lam ^ 2 * w * w0)
    (ec1 : c1 = 2 * k) (eKs : Ks = w ^ 2 + k ^ 2) (ec2 : c2 = Ks + w0 ^ 2)
    (ec3 : c3 = 2 * k * w0 ^ 2) (elc2 : lc2 = w0 * Ks / (4 * w))
    (eeps : eps = 1 - lam ^ 2 / lc2) (ec4 : c4 = w0 ^ 2 * Ks * eps) :
    Pz = z ^ 4 + c1 * z ^ 3 + c2 * z ^ 2 + c3 * z + c4 := by
  subst ec4 eeps elc2 ec3 ec2 eKs ec1 ePz
  field_simp
  ring

/-- The second Hurwitz determinant of P, c1·c2 − c3, equals 2κ(ω²+κ²). -/
theorem second_hurwitz_determinant_value (w w0 k Ks c1 c2 c3 : ℝ) (hw : 0 < w) (hw0 : 0 < w0) (hk : 0 < k)
    (eKs : Ks = w ^ 2 + k ^ 2) (ec1 : c1 = 2 * k) (ec2 : c2 = Ks + w0 ^ 2)
    (ec3 : c3 = 2 * k * w0 ^ 2) :
    c1 * c2 - c3 = 2 * k * Ks := by
  subst ec3 ec2 ec1 eKs
  ring

/-- The third Hurwitz determinant of P, c1·c2·c3 − c3² − c1²·c4, equals 16κ²λ²ωω₀. -/
theorem third_hurwitz_determinant_value (w w0 k lam c1 Ks c2 c3 lc2 eps c4 : ℝ) (hw : 0 < w) (hw0 : 0 < w0) (hk : 0 < k)
    (hlam : 0 < lam) (ec1 : c1 = 2 * k) (eKs : Ks = w ^ 2 + k ^ 2) (ec2 : c2 = Ks + w0 ^ 2)
    (ec3 : c3 = 2 * k * w0 ^ 2) (elc2 : lc2 = w0 * Ks / (4 * w))
    (eeps : eps = 1 - lam ^ 2 / lc2) (ec4 : c4 = w0 ^ 2 * Ks * eps) :
    c1 * c2 * c3 - c3 ^ 2 - c1 ^ 2 * c4 = 16 * k ^ 2 * lam ^ 2 * w * w0 := by
  subst ec4 eeps elc2 ec3 ec2 eKs ec1
  field_simp
  ring

/-- For ε ≠ 0, the values Vxq = −λ/(2ω₀ε) and u = −2λωVxq/(ω²+κ²) satisfy the steady-state equation 2ω₀Vxq = −λ(4u+1). -/
theorem covariances_satisfy_steady_state_equation (w w0 k lam Ks lc2 eps Vxq uu : ℝ) (hw : 0 < w) (hw0 : 0 < w0) (hk : 0 < k)
    (hlam : 0 < lam) (hne : 2 * w0 * eps ≠ 0) (eKs : Ks = w ^ 2 + k ^ 2)
    (elc2 : lc2 = w0 * Ks / (4 * w)) (eeps : eps = 1 - lam ^ 2 / lc2)
    (eVxq : Vxq = (-lam) / (2 * w0 * eps)) (euu : uu = (-2) * lam * w * Vxq / Ks) :
    2 * w0 * Vxq = (-lam) * (4 * uu + 1) := by
  subst euu eVxq eeps elc2 eKs
  grind

/-- For ε ≠ 0, with Vxq = −λ/(2ω₀ε), u = −2λωVxq/(ω²+κ²), Vxx = 1/2 + u and Vpp = 1/2 + κ²u/ω², the photon number (Vxx+Vpp−1)/2 equals −λVxq/ω. -/
theorem photon_number_from_field_atom_covariance (w w0 k lam Ks lc2 eps Vxq uu Vpp Vxx : ℝ) (hw : 0 < w) (hw0 : 0 < w0) (hk : 0 < k)
    (hlam : 0 < lam) (hne : 2 * w0 * eps ≠ 0) (eKs : Ks = w ^ 2 + k ^ 2)
    (elc2 : lc2 = w0 * Ks / (4 * w)) (eeps : eps = 1 - lam ^ 2 / lc2)
    (eVxq : Vxq = (-lam) / (2 * w0 * eps)) (euu : uu = (-2) * lam * w * Vxq / Ks)
    (eVpp : Vpp = 1 / 2 + k ^ 2 * uu / w ^ 2) (eVxx : Vxx = 1 / 2 + uu) :
    (Vxx + Vpp - 1) / 2 = (-lam) * Vxq / w := by
  subst eVxx eVpp euu eVxq eeps elc2 eKs
  field_simp
  ring

/-- For ε ≠ 0, with Vxq = −λ/(2ω₀ε), u = −2λωVxq/(ω²+κ²), Vxx = 1/2 + u and Vpp = 1/2 + κ²u/ω², the photon number (Vxx+Vpp−1)/2 equals λ²/(2ωω₀ε). -/
theorem photon_number_explicit_formula (w w0 k lam Ks lc2 eps Vxq uu Vpp Vxx : ℝ) (hw : 0 < w) (hw0 : 0 < w0) (hk : 0 < k)
    (hlam : 0 < lam) (hne : 2 * w0 * eps ≠ 0) (hne1 : 2 * w * w0 * eps ≠ 0)
    (eKs : Ks = w ^ 2 + k ^ 2) (elc2 : lc2 = w0 * Ks / (4 * w))
    (eeps : eps = 1 - lam ^ 2 / lc2) (eVxq : Vxq = (-lam) / (2 * w0 * eps))
    (euu : uu = (-2) * lam * w * Vxq / Ks) (eVpp : Vpp = 1 / 2 + k ^ 2 * uu / w ^ 2)
    (eVxx : Vxx = 1 / 2 + uu) :
    (Vxx + Vpp - 1) / 2 = lam ^ 2 / (2 * w * w0 * eps) := by
  subst eVxx eVpp euu eVxq eeps elc2 eKs
  field_simp
  ring

/-- For ε ≠ 0, the photon number expression λ²/(2ωω₀ε) equals (ω²+κ²)(1−ε)/(8ω²ε). -/
theorem photon_number_in_terms_of_distance_to_threshold (w w0 k lam Ks lc2 eps : ℝ) (hw : 0 < w) (hw0 : 0 < w0) (hk : 0 < k) (hlam : 0 < lam)
    (hne : 2 * w * w0 * eps ≠ 0) (hne1 : 8 * w ^ 2 * eps ≠ 0) (eKs : Ks = w ^ 2 + k ^ 2)
    (elc2 : lc2 = w0 * Ks / (4 * w)) (eeps : eps = 1 - lam ^ 2 / lc2) :
    lam ^ 2 / (2 * w * w0 * eps) = Ks * (1 - eps) / (8 * w ^ 2 * eps) := by
  subst eeps elc2 eKs
  field_simp
  ring

end ThresholdAndSteadyStatePhotonNumber
